import Mathlib

/-!
# Fields and potentials in the depleted pillars of a superjunction

A superjunction consists of alternating, fully depleted n and p pillars, each of full width ws and uniform doping Ns, with constant permittivity es (SI units); qs is the elementary charge. The coordinate x runs across the pillars, an n pillar occupying 0 < x < ws, and y runs along them. The potential has period 2·ws in x, and the field is minus its gradient. Write E₀ = qs·Ns·ws/(2·es).

First the field is assumed independent of y. Then the pillars, of length Ls, end on equipotential planes y = 0 and y = Ls, and the potential is expanded in Fourier modes of wavenumber k = n·π/ws. The mode number n is odd in this series; the theorems allow any positive real n. For unbalanced pillars of equal width, Nd is the donor density of the n pillars and Na the acceptor density of the p pillars.
-/

open Real

namespace FieldsAndPotentialsInTheDepleted

/-- In an n pillar, the lateral field −E₀·(1 − 2x/ws) satisfies Gauss's law: es times its x-derivative equals the charge density qs·Ns. -/
theorem triangular_field_satisfies_gauss_law_in_n_pillar (x Ns es qs ws : ℝ) (hx : 0 < x) (hNs : 0 < Ns) (hes : 0 < es) (hqs : 0 < qs)
    (hws : 0 < ws) :
    es * deriv (fun x ↦ (-qs) * Ns * ws / (2 * es) * (1 - 2 * x / ws)) x = qs * Ns := by
  have hder : HasDerivAt (fun x ↦ (-qs) * Ns * ws / (2 * es) * (1 - 2 * x / ws)) _ x :=
    ((((hasDerivAt_id' _).const_mul 2).div_const ws).const_sub 1).const_mul ((-qs) * Ns * ws / (2 * es))
  rw [hder.deriv]
  field_simp

/-- In an n pillar, minus the x-derivative of the parabolic potential qs·Ns·x·(ws − x)/(2·es) is the lateral field −E₀·(1 − 2x/ws). -/
theorem parabolic_potential_gives_triangular_field_in_n_pillar (x Ns es qs ws : ℝ) (hx : 0 < x) (hNs : 0 < Ns) (hes : 0 < es) (hqs : 0 < qs)
    (hws : 0 < ws) :
    -deriv (fun x ↦ qs * Ns * x * (ws - x) / (2 * es)) x = (-qs) * Ns * ws / (2 * es) * (1 - 2 * x / ws) := by
  have hder : HasDerivAt (fun x ↦ qs * Ns * x * (ws - x) / (2 * es)) _ x :=
    (((hasDerivAt_id' _).const_mul (qs * Ns)).fun_mul ((hasDerivAt_id' _).const_sub ws)).div_const (2 * es)
  rw [hder.deriv]
  field_simp
  ring

/-- Minus the x-derivative of the potential mode 4·qs·Ns/(π·n·es·k²)·sin(kx), taken without its y-dependent factor, is −8E₀/(π²n²)·cos(kx). -/
theorem lateral_field_of_sine_potential_mode (x Ns es qs ws n : ℝ) (hx : 0 < x) (hNs : 0 < Ns) (hes : 0 < es) (hqs : 0 < qs)
    (hws : 0 < ws) (hn : 0 < n) :
    -deriv (fun x ↦ 4 * qs * Ns / (π * n * es * (n * π / ws) ^ 2) * sin (n * π * x / ws)) x = (-8) * (qs * Ns * ws / (2 * es)) / (π ^ 2 * n ^ 2) * cos (n * π * x / ws) := by
  have hder : HasDerivAt (fun x ↦ 4 * qs * Ns / (π * n * es * (n * π / ws) ^ 2) * sin (n * π * x / ws)) _ x :=
    (((hasDerivAt_id' _).const_mul (n * π)).div_const ws).sin.const_mul (4 * qs * Ns / (π * n * es * (n * π / ws) ^ 2))
  rw [hder.deriv]
  field_simp
  ring

/-- Minus the y-derivative of the mode profile 4·qs·Ns/(π·n·es·k²)·[1 − cosh(k(y − Ls/2))/cosh(k·Ls/2)], the coefficient of sin(kx) in the potential, is 8E₀/(π²n²)·sinh(k(y − Ls/2))/cosh(k·Ls/2). -/
theorem longitudinal_field_of_potential_mode_profile (Ns es qs y ws Ls n : ℝ) (hNs : 0 < Ns) (hes : 0 < es) (hqs : 0 < qs) (hy : 0 < y)
    (hws : 0 < ws) (hLs : 0 < Ls) (hn : 0 < n) :
    -deriv (fun y ↦ 4 * qs * Ns / (π * n * es * (n * π / ws) ^ 2) * (1 - cosh (n * π * (y - Ls / 2) / ws) / cosh (n * π * Ls / (2 * ws)))) y = 8 * (qs * Ns * ws / (2 * es)) / (π ^ 2 * n ^ 2) * sinh (n * π * (y - Ls / 2) / ws) / cosh (n * π * Ls / (2 * ws)) := by
  have hder : HasDerivAt (fun y ↦ 4 * qs * Ns / (π * n * es * (n * π / ws) ^ 2) * (1 - cosh (n * π * (y - Ls / 2) / ws) / cosh (n * π * Ls / (2 * ws)))) _ y :=
    ((((((hasDerivAt_id' _).sub_const (Ls / 2)).const_mul (n * π)).div_const ws).cosh.div_const (cosh (n * π * Ls / (2 * ws)))).const_sub 1).const_mul (4 * qs * Ns / (π * n * es * (n * π / ws) ^ 2))
  rw [hder.deriv]
  field_simp
  ring

/-- For unbalanced doping, minus the y-derivative of the additional potential qs·(Nd − Na)·y·(Ls − y)/(4·es) is the longitudinal field qs·(Nd − Na)·(y − Ls/2)/(2·es). -/
theorem imbalance_potential_gives_linear_longitudinal_field (es qs Na Nd y Ls : ℝ) (hes : 0 < es) (hqs : 0 < qs) (hNa : 0 < Na) (hNd : 0 < Nd)
    (hy : 0 < y) (hLs : 0 < Ls) :
    -deriv (fun y ↦ qs * (Nd - Na) * y * (Ls - y) / (4 * es)) y = qs * (Nd - Na) * (y - Ls / 2) / (2 * es) := by
  have hder : HasDerivAt (fun y ↦ qs * (Nd - Na) * y * (Ls - y) / (4 * es)) _ y :=
    (((hasDerivAt_id' _).const_mul (qs * (Nd - Na))).fun_mul ((hasDerivAt_id' _).const_sub Ls)).div_const (4 * es)
  rw [hder.deriv]
  ring

/-- The additional longitudinal field qs·(Nd − Na)·(y − Ls/2)/(2·es) satisfies Gauss's law for the mean charge density: es times its y-derivative equals qs·(Nd − Na)/2. -/
theorem imbalance_field_satisfies_gauss_law_for_mean_charge (es qs Na Nd y Ls : ℝ) (hes : 0 < es) (hqs : 0 < qs) (hNa : 0 < Na) (hNd : 0 < Nd)
    (hy : 0 < y) (hLs : 0 < Ls) :
    es * deriv (fun y ↦ qs * (Nd - Na) * (y - Ls / 2) / (2 * es)) y = qs * (Nd - Na) / 2 := by
  have hder : HasDerivAt (fun y ↦ qs * (Nd - Na) * (y - Ls / 2) / (2 * es)) _ y :=
    (((hasDerivAt_id' _).sub_const (Ls / 2)).const_mul (qs * (Nd - Na))).div_const (2 * es)
  rw [hder.deriv]
  field_simp

end FieldsAndPotentialsInTheDepleted
